import Mathlib

/-!
# Algebraic steps for the (ss|ss) electron repulsion integral over primitive Gaussians

The (ss|ss) integral is the Coulomb energy, in atomic units, between two products of unnormalised s Gaussians. Electron 1 carries exp(−a|r−A|²)·exp(−b|r−B|²), with positive exponents a, b; x, Ax and Bx are the x-components of r, A and B. This product is a Gaussian with exponent p = a + b and centre P. Electron 2's product likewise has exponent q > 0 and centre Q.

The variable u comes from the transform 1/r₁₂ = (2/√π)∫₀^∞ exp(−u²r₁₂²) du, where r₁₂ is the distance between the electrons. With σ = pu²/(p + u²), integrating over both electrons' positions at fixed u gives, up to a constant factor, J(u) = π³[(p + u²)(σ + q)]^(−3/2)·exp(−σq|P−Q|²/(σ + q)). The reduced exponent is ρ = pq/(p + q), written w in the last theorem. The substitution t = u/√(ρ + u²) turns the remaining integral over u into a Boys function.
-/

open Real

namespace AlgebraicStepsForTheSsSs

/-- Along one Cartesian axis, the sum a(x − Ax)² + b(x − Bx)² in the exponent of a product of two Gaussians equals (a + b) times the squared distance from the weighted centre (a·Ax + b·Bx)/(a + b), plus the x-independent term ab/(a + b)·(Ax − Bx)². -/
theorem gaussian_product_exponent_complete_square (a b x Ax Bx : ℝ) (ha : 0 < a) (hb : 0 < b) :
    a * (x - Ax) ^ 2 + b * (x - Bx) ^ 2 = (a + b) * (x - (a * Ax + b * Bx) / (a + b)) ^ 2 + a * b / (a + b) * (Ax - Bx) ^ 2 := by
  field_simp
  ring

/-- For positive p, q and u, the bracket (p + u²)(σ + q) in the prefactor of J(u) equals (p + q)(ρ + u²). -/
theorem prefactor_bracket_in_terms_of_reduced_exponent (p q u : ℝ) (hp : 0 < p) (hq : 0 < q) (hu : 0 < u) :
    (p + u ^ 2) * (p * u ^ 2 / (p + u ^ 2) + q) = (p + q) * (p * q / (p + q) + u ^ 2) := by
  field_simp
  ring

/-- For positive p, q and u, the coefficient σq/(σ + q) of −|P−Q|² in the exponent of J(u) equals ρu²/(ρ + u²). -/
theorem exponent_coefficient_in_terms_of_reduced_exponent (p q u : ℝ) (hp : 0 < p) (hq : 0 < q) (hu : 0 < u) :
    p * u ^ 2 / (p + u ^ 2) * q / (p * u ^ 2 / (p + u ^ 2) + q) = p * q / (p + q) * u ^ 2 / (p * q / (p + q) + u ^ 2) := by
  field_simp
  ring

/-- For positive u and positive reduced exponent w, the derivative of t = u/√(w + u²) with respect to u is w/(w + u²)^(3/2). -/
theorem boys_substitution_derivative (u w : ℝ) (hu : 0 < u) (hw : 0 < w) :
    deriv (fun u ↦ u / √(w + u ^ 2)) u = w / (√(w + u ^ 2)) ^ 3 := by
  have hder : HasDerivAt (fun u ↦ u / √(w + u ^ 2)) _ u :=
    (hasDerivAt_id' _).fun_div ((((hasDerivAt_id' _).fun_pow 2).const_add w).sqrt (by positivity)) (by positivity)
  rw [hder.deriv]
  field_simp
  rw [Real.sq_sqrt (by positivity)]
  ring

end AlgebraicStepsForTheSsSs
